import Mathlib

/-!
# Static dielectric function of the electron gas with a local-field factor

A uniform electron gas in a rigid neutralising background responds linearly to a static potential of wave number q ≠ 0 (Hartree atomic units). Here vs is the Coulomb interaction v = 4π/q², chi0s is the free-gas density response χ₀, chis is the interacting density response χ, and Qs is Q = −vχ₀. Gs is the local-field factor G, defined by 1/χ = 1/χ₀ − v(1 − G). The static dielectric function ε is given by 1/ε = 1 + vχ. As is the coefficient A in the kinetic, exchange and correlation energy per volume, A·δn²/4, of a density wave δn·cos(q·r); minimising the total energy gives A = −1/χ − v. The theorems are algebraic consequences of these relations, assuming that Q, G and v are positive and that the denominators are nonzero.
-/

open Real

namespace StaticDielectricFunctionOfTheElectron

/-- With the local-field factor G, the static inverse dielectric function 1/ε = 1 + vχ equals 1 − Q/(1 + Q − GQ). -/
theorem inverse_dielectric_eq_one_sub_screening_term (Qs Gs vs chi0s chis : ℝ) (hQs : 0 < Qs) (hGs : 0 < Gs) (hvs : 0 < vs)
    (hne : 1 / chi0s - vs * (1 - Gs) ≠ 0) (hne1 : chi0s ≠ 0) (hne2 : 1 + Qs - Gs * Qs ≠ 0)
    (echi0s : chi0s = (-Qs) / vs) (echis : chis = 1 / (1 / chi0s - vs * (1 - Gs))) :
    1 + vs * chis = 1 - Qs / (1 + Qs - Gs * Qs) := by
  subst echis echi0s
  grind

/-- The static inverse dielectric function 1/ε = 1 + vχ equals (1 − GQ)/(1 + Q − GQ). -/
theorem inverse_dielectric_as_single_fraction (Qs Gs vs chi0s chis : ℝ) (hQs : 0 < Qs) (hGs : 0 < Gs) (hvs : 0 < vs)
    (hne : 1 / chi0s - vs * (1 - Gs) ≠ 0) (hne1 : chi0s ≠ 0) (hne2 : 1 + Qs - Gs * Qs ≠ 0)
    (echi0s : chi0s = (-Qs) / vs) (echis : chis = 1 / (1 / chi0s - vs * (1 - Gs))) :
    1 + vs * chis = (1 - Gs * Qs) / (1 + Qs - Gs * Qs) := by
  subst echis echi0s
  grind

/-- The static dielectric function ε = 1/(1 + vχ) equals 1 − vχ₀/(1 + Gvχ₀). -/
theorem dielectric_from_free_response_and_local_field_factor (Qs Gs vs chi0s chis : ℝ) (hQs : 0 < Qs) (hGs : 0 < Gs) (hvs : 0 < vs)
    (hne : 1 / chi0s - vs * (1 - Gs) ≠ 0) (hne1 : chi0s ≠ 0) (hne2 : 1 + vs * chis ≠ 0)
    (hne3 : 1 + Gs * vs * chi0s ≠ 0) (echi0s : chi0s = (-Qs) / vs)
    (echis : chis = 1 / (1 / chi0s - vs * (1 - Gs))) :
    1 / (1 + vs * chis) = 1 - vs * chi0s / (1 + Gs * vs * chi0s) := by
  subst echis echi0s
  grind

/-- The local-field factor and the coefficient A of the non-Hartree energy of a density wave are related by G = 1/Q − A/v. -/
theorem local_field_factor_from_non_hartree_coefficient (Qs Gs vs chi0s chis As : ℝ) (hQs : 0 < Qs) (hGs : 0 < Gs) (hvs : 0 < vs)
    (hne : 1 / chi0s - vs * (1 - Gs) ≠ 0) (hne1 : chi0s ≠ 0) (hne2 : chis ≠ 0)
    (echi0s : chi0s = (-Qs) / vs) (echis : chis = 1 / (1 / chi0s - vs * (1 - Gs)))
    (eAs : As = (-1) / chis - vs) :
    1 / Qs - As / vs = Gs := by
  subst eAs echis echi0s
  field_simp
  ring

end StaticDielectricFunctionOfTheElectron
